import Mathlib

/-!
# Exchange and model correlation in the spin-polarized uniform electron gas

Consider a uniform electron gas at zero temperature on a rigid neutralizing background, with spin polarization ζ, in atomic units. The variable x is 1/(πk_F), where k_F is the Fermi wave number of the unpolarized gas. The exchange energy per electron is −(3/(4π)) k_F g(ζ), with g(ζ) = [(1 + ζ)^(4/3) + (1 − ζ)^(4/3)]/2. The variable ac is the correlation stiffness, the second derivative of the correlation energy per electron with respect to ζ at ζ = 0. As a model, correlation is assumed to have the spin dependence of exchange, so that polarization changes the correlation energy per electron by (9/4) ac [g(ζ) − 1]. The theorems are algebraic identities, for positive x and ac, about y = x − 3π² ac x², which replaces x in the polarization energy when this correlation is added to exchange.
-/

open Real

namespace ExchangeAndModelCorrelationInThe

/-- With k_F = 1/(πx), the exchange coefficient −(3/(4π)) k_F and the model correlation coefficient (9/4) ac of g(ζ) − 1 add up to −(3/4) k_F² y, where y = x − 3π² ac x². -/
theorem exchange_plus_model_correlation_coefficient (x ac : ℝ) (hx : 0 < x) (hac : 0 < ac) :
    (-(3 / (4 * π))) / (π * x) + 9 / 4 * ac = (-(3 / 4)) * (x - 3 * π ^ 2 * ac * x ^ 2) / (π * x) ^ 2 := by
  field_simp
  ring

/-- For positive x and positive correlation stiffness ac, the parameter y = x − 3π² ac x² equals 1/(12π² ac) minus 3π² ac times the square of x − 1/(6π² ac). -/
theorem exchange_correlation_parameter_completed_square (x ac : ℝ) (hx : 0 < x) (hac : 0 < ac) :
    x - 3 * π ^ 2 * ac * x ^ 2 = 1 / (12 * π ^ 2 * ac) - 3 * π ^ 2 * ac * (x - 1 / (6 * π ^ 2 * ac)) ^ 2 := by
  field_simp
  ring

end ExchangeAndModelCorrelationInThe
